import Mathlib

/-!
# Level condition in a two-state matrix and the separation of two coupled s–d bands

The first theorem concerns a Hermitian 2×2 matrix with diagonal entries A and gc and off-diagonal entry p + i·q. The energy ep ≠ gc is a level of it exactly when A = ep + (p² + q²)/(gc − ep).

The second concerns a spinless fcc model with orthonormal orbitals, one s and one d(3z²−r²) per site, and wave vector (0, 0, k) along the z axis, the axis of the d orbital. Only nearest neighbours couple: s to s by −tt, s to d by vv when the d orbital's axis lies along the bond (two-centre approximation), d to d not at all. DD is the height of the d level above the s band at k = 0, with 0 < DD < 16·tt. With u = 1 − cos(k·a/2) and a the cubic lattice constant, the squared separation of the two bands at equal k is (8·tt·u − DD)² + 16·vv²·u².
-/

open Real

namespace LevelConditionInATwoState

/-- The diagonal entry A that makes ep a level has the derivative 1 + (p² + q²)/(gc − ep)² with respect to ep, at fixed p, q and gc. -/
theorem deriv_diagonal_entry_wrt_level_energy (p q ep gc : ℝ) (hne : gc - ep ≠ 0) (hne1 : (gc - ep) ^ 2 ≠ 0) :
    deriv (fun ep ↦ ep + (p ^ 2 + q ^ 2) / (gc - ep)) ep = 1 + (p ^ 2 + q ^ 2) / (gc - ep) ^ 2 := by
  have hder : HasDerivAt (fun ep ↦ ep + (p ^ 2 + q ^ 2) / (gc - ep)) _ ep :=
    (hasDerivAt_id' _).fun_add ((hasDerivAt_const _ (p ^ 2 + q ^ 2)).fun_div ((hasDerivAt_id' _).const_sub gc) hne)
  rw [hder.deriv]
  ring

/-- At u = tt·DD/(2·(4·tt² + vv²)), the squared separation of the two coupled bands equals DD²·vv²/(4·tt² + vv²). -/
theorem sq_band_separation_at_specified_u (tt vv DD : ℝ) (htt : 0 < tt) (hvv : 0 < vv) (hDD : 0 < DD) :
    (8 * tt * (tt * DD / (2 * (4 * tt ^ 2 + vv ^ 2))) - DD) ^ 2 + 16 * vv ^ 2 * (tt * DD / (2 * (4 * tt ^ 2 + vv ^ 2))) ^ 2 = DD ^ 2 * vv ^ 2 / (4 * tt ^ 2 + vv ^ 2) := by
  field_simp
  ring

end LevelConditionInATwoState
